import Mathlib

/-!
# Soft-core Coulomb potential: two steps for the closed-form state and the barrier-suppression field

An electron moves in the potential −Z/s (atomic units), where s = √(x² + a²), x is the coordinate on a line or the distance from the centre, and a is the softening length. Bound states are sought in the form x^p f(s), with p fixed by dimension and symmetry, and f(s) = (1 + lam·s) exp(−k·s). Here k > 0 is the decay constant and lam is the coefficient of s in the linear factor.

On a line with Z = 1 and a² = 2, the ground level is −1/2. In a static field F the potential is −1/s − F·y, with y = −x > 0 and y² = s² − 2. The barrier top sinks to −1/2 when F equals the maximum of B(y) = (1/2 − 1/s)/y. The condition dB/dy = 0, taken as given, reads 1/2 − 1/s − (s² − 2)/s³ = 0.
-/

open Real

namespace SoftCoreCoulombPotentialTwoSteps

/-- For s > 0 and k > 0, the derivative of the ansatz f(s) = (1 + lam·s) exp(−k·s) with respect to s is (lam − k − k·lam·s) exp(−k·s). -/
theorem deriv_linear_times_exponential_ansatz (s k lam : ℝ) (hs : 0 < s) (hk : 0 < k) :
    deriv (fun s ↦ (1 + lam * s) * exp ((-k) * s)) s = (lam - k - k * lam * s) * exp ((-k) * s) := by
  have hder : HasDerivAt (fun s ↦ (1 + lam * s) * exp ((-k) * s)) _ s :=
    (((hasDerivAt_id' _).const_mul lam).const_add 1).fun_mul ((hasDerivAt_id' _).const_mul (-k)).exp
  rw [hder.deriv]
  ring

/-- For s > 0, the left side of the barrier-top condition, 1/2 − 1/s − (s² − 2)/s³, multiplied by 2s³ equals the cubic s³ − 4s² + 4. -/
theorem barrier_condition_times_two_s_cubed_eq_cubic (s : ℝ) (hs : 0 < s) :
    2 * s ^ 3 * (1 / 2 - 1 / s - (s ^ 2 - 2) / s ^ 3) = s ^ 3 - 4 * s ^ 2 + 4 := by
  field_simp
  ring

end SoftCoreCoulombPotentialTwoSteps
